import Mathlib

/-!
# Breakdown field of an InGaAs/InP avalanche diode from capacitances and voltages

A one-dimensional avalanche diode consists of an undoped InP multiplication layer of width m, a zero-width sheet of s donors per area, and an undoped InGaAs absorber of width a. Both layers have permittivity ε and area A; the contacts have no depletion width. The sheet's field step is f = qs/ε, with q the elementary charge. Reach-through occurs when the multiplication-layer field equals f, and breakdown when it equals b, assumed independent of the absorber field. The numbers m, a, f, b are positive; each derivative varies one with the others fixed.

The model's relations are taken as premises. The capacitances below and above reach-through, divided by εA, are d1 = 1/m and d2 = 1/(m + a). The total potential drops (bias plus built-in part) at reach-through and breakdown are d3 = f·m and d4 = b·(m + a) − f·a. The operating window is d4 − d3.
-/

open Real

namespace BreakdownFieldOfAnIngaasInp

/-- The breakdown field b equals d1·d3 + d2·(d4 − d3): the scaled capacitance below reach-through times the reach-through drop, plus the scaled capacitance above reach-through times the operating window. -/
theorem breakdown_field_from_capacitances_and_voltages (m a f b d1 d2 d3 d4 : ℝ) (hm : 0 < m) (ha : 0 < a) (hf : 0 < f) (hb : 0 < b)
    (ed1 : d1 = 1 / m) (ed2 : d2 = 1 / (m + a)) (ed3 : d3 = f * m)
    (ed4 : d4 = b * (m + a) - f * a) :
    d1 * d3 + d2 * (d4 - d3) = b := by
  subst ed4 ed3 ed2 ed1
  field_simp
  ring

/-- The derivatives of the scaled capacitances d1, d2 and the drops d3, d4 with respect to the multiplication width m, weighted by d3, d4 − d3, d1 − d2 and d2 respectively, cancel: the two capacitance terms sum to minus the two voltage terms. -/
theorem multiplication_width_derivatives_cancel (m a f b d1 d2 d3 d4 : ℝ) (hm : 0 < m) (ha : 0 < a) (hf : 0 < f) (hb : 0 < b)
    (ed1 : d1 = 1 / m) (ed2 : d2 = 1 / (m + a)) (ed3 : d3 = f * m)
    (ed4 : d4 = b * (m + a) - f * a) :
    d3 * deriv (fun m ↦ 1 / m) m + (d4 - d3) * deriv (fun m ↦ 1 / (m + a)) m = -((d1 - d2) * deriv (fun m ↦ f * m) m + d2 * deriv (fun m ↦ b * (m + a) - f * a) m) := by
  subst ed4 ed3 ed2 ed1
  have hder1 : HasDerivAt (fun m ↦ 1 / m) _ m :=
    (hasDerivAt_const _ 1).fun_div (hasDerivAt_id' _) (by positivity)
  have hder2 : HasDerivAt (fun m ↦ 1 / (m + a)) _ m :=
    (hasDerivAt_const _ 1).fun_div ((hasDerivAt_id' _).add_const a) (by positivity)
  have hder3 : HasDerivAt (fun m ↦ f * m) _ m :=
    (hasDerivAt_id' _).const_mul f
  have hder4 : HasDerivAt (fun m ↦ b * (m + a) - f * a) _ m :=
    (((hasDerivAt_id' _).add_const a).const_mul b).sub_const (f * a)
  rw [hder1.deriv, hder2.deriv, hder3.deriv, hder4.deriv]
  field_simp
  ring

/-- The operating window times the derivative of the scaled capacitance d2 with respect to the absorber width a equals −d2 times the derivative of the breakdown drop with respect to a. -/
theorem absorber_width_derivatives_cancel (m a f b d2 d3 d4 : ℝ) (hm : 0 < m) (ha : 0 < a) (hf : 0 < f) (hb : 0 < b)
    (ed2 : d2 = 1 / (m + a)) (ed3 : d3 = f * m) (ed4 : d4 = b * (m + a) - f * a) :
    (d4 - d3) * deriv (fun a ↦ 1 / (m + a)) a = (-d2) * deriv (fun a ↦ b * (m + a) - f * a) a := by
  subst ed4 ed3 ed2
  have hder1 : HasDerivAt (fun a ↦ 1 / (m + a)) _ a :=
    (hasDerivAt_const _ 1).fun_div ((hasDerivAt_id' _).const_add m) (by positivity)
  have hder2 : HasDerivAt (fun a ↦ b * (m + a) - f * a) _ a :=
    (((hasDerivAt_id' _).const_add m).const_mul b).fun_sub ((hasDerivAt_id' _).const_mul f)
  rw [hder1.deriv, hder2.deriv]
  field_simp
  ring

/-- The scaled capacitance step d1 − d2 times the derivative of the reach-through drop with respect to the sheet's field step f equals −d2 times the derivative of the breakdown drop with respect to f. -/
theorem field_step_derivatives_cancel (m a f b d1 d2 : ℝ) (hm : 0 < m) (ha : 0 < a) (hf : 0 < f) (hb : 0 < b)
    (ed1 : d1 = 1 / m) (ed2 : d2 = 1 / (m + a)) :
    (d1 - d2) * deriv (fun f ↦ f * m) f = (-d2) * deriv (fun f ↦ b * (m + a) - f * a) f := by
  subst ed2 ed1
  have hder1 : HasDerivAt (fun f ↦ f * m) _ f :=
    (hasDerivAt_id' _).mul_const m
  have hder2 : HasDerivAt (fun f ↦ b * (m + a) - f * a) _ f :=
    ((hasDerivAt_id' _).mul_const a).const_sub (b * (m + a))
  rw [hder1.deriv, hder2.deriv]
  field_simp
  ring

/-- The scaled capacitance above reach-through, d2, times the derivative of the breakdown drop with respect to the breakdown field b equals one. -/
theorem scaled_capacitance_times_breakdown_drop_slope_eq_one (m a f b d2 : ℝ) (hm : 0 < m) (ha : 0 < a) (hf : 0 < f) (hb : 0 < b)
    (ed2 : d2 = 1 / (m + a)) :
    d2 * deriv (fun b ↦ b * (m + a) - f * a) b = 1 := by
  subst ed2
  have hder : HasDerivAt (fun b ↦ b * (m + a) - f * a) _ b :=
    ((hasDerivAt_id' _).mul_const (m + a)).sub_const (f * a)
  rw [hder.deriv]
  field_simp

/-- At fixed layer widths and breakdown field, the derivative of the breakdown drop with respect to the sheet's field step f is minus the absorber width. -/
theorem breakdown_drop_slope_in_field_step_eq_neg_absorber_width (m a f b : ℝ) (hm : 0 < m) (ha : 0 < a) (hf : 0 < f) (hb : 0 < b) :
    deriv (fun f ↦ b * (m + a) - f * a) f = -a := by
  have hder : HasDerivAt (fun f ↦ b * (m + a) - f * a) _ f :=
    ((hasDerivAt_id' _).mul_const a).const_sub (b * (m + a))
  rw [hder.deriv]
  ring

end BreakdownFieldOfAnIngaasInp
